import Mathlib

/-!
# Stress and thickness loss of a curing film on a rigid wafer

A thin liquid film cures and shrinks while bonded to a rigid wafer, so that no point moves sideways. The film is isotropic and linearly elastic, its top surface is free of traction, and strains are kept to first order in the shrinkage. Tensile stress and extension count as positive.

q is the volumetric cure shrinkage, the fraction of its volume that a free piece would lose. Y is Young's modulus of the film, taken as constant during the shrinkage, and v is its Poisson's ratio. fz is the fraction of the film thickness lost in curing, equal to minus the total strain along the normal, with fz = (q/3)(1 + v)/(1 − v). The elastic strain in each in-plane direction is q/3, and the elastic dilation, the sum of the three elastic normal strains, is q − fz.
-/

open Real

namespace StressAndThicknessLossOfA

/-- For the elastic dilation q − fz and the in-plane elastic strain q/3, Hooke's law in Lamé form gives the in-plane stress Y q / (3(1 − v)). -/
theorem in_plane_stress_from_lame_form (q Y v fz : ℝ) (hq : 0 < q) (hY : 0 < Y) (hv : 0 < v) (hne : 1 - v ≠ 0)
    (hne1 : (1 + v) * (1 - 2 * v) ≠ 0) (hne2 : 3 * (1 - v) ≠ 0)
    (efz : fz = q / 3 * (1 + v) / (1 - v)) :
    Y * v / ((1 + v) * (1 - 2 * v)) * ((-fz) + q) + 2 * (Y / (2 * (1 + v))) * q / 3 = Y * q / (3 * (1 - v)) := by
  subst efz
  grind

/-- The derivative of the lost thickness fraction with respect to Poisson's ratio, at fixed volumetric shrinkage, is 2q / (3(1 − v)²). -/
theorem deriv_thickness_loss_wrt_poisson_ratio (q v : ℝ) (hq : 0 < q) (hv : 0 < v) (hne : 1 - v ≠ 0) (hne1 : 3 * (1 - v) ^ 2 ≠ 0) :
    deriv (fun v ↦ q / 3 * (1 + v) / (1 - v)) v = 2 * q / (3 * (1 - v) ^ 2) := by
  have hder : HasDerivAt (fun v ↦ q / 3 * (1 + v) / (1 - v)) _ v :=
    (((hasDerivAt_id' _).const_add 1).const_mul (q / 3)).fun_div ((hasDerivAt_id' _).const_sub 1) hne
  rw [hder.deriv]
  field_simp
  ring

/-- The elastic dilation of the film, which is the volumetric shrinkage minus the lost thickness fraction, equals 2q(1 − 2v) / (3(1 − v)). -/
theorem elastic_dilation_eq_shrinkage_sub_thickness_loss (q v fz : ℝ) (hq : 0 < q) (hv : 0 < v) (hne : 1 - v ≠ 0) (hne1 : 3 * (1 - v) ≠ 0)
    (efz : fz = q / 3 * (1 + v) / (1 - v)) :
    q - fz = 2 * q * (1 - 2 * v) / (3 * (1 - v)) := by
  subst efz
  field_simp
  ring

end StressAndThicknessLossOfA
